import Mathlib

/-!
# Surface potential equation of a p-type substrate near flat band

A uniformly doped p-type semiconductor lies under an oxide and a gate. Carriers obey Boltzmann statistics, and the splitting V_CB > 0 between the hole and electron quasi-Fermi potentials is taken as constant in depth. With the thermal voltage φt = kT/q, su = ψs/φt is the reduced surface potential, counted from the equilibrium bulk, and sv = V_CB/φt is the reduced splitting. sd = n0/p0 is the ratio of the equilibrium bulk densities of electrons and holes.

Aold is the squared surface field in units of 2qφt·p0/ε, with ε the permittivity of the semiconductor, as obtained by integrating Poisson's equation with potential and field vanishing deep in the bulk. Bnew is the modified expression, in which the minority-carrier term of Aold is replaced by sd·exp(−sv)·(exp(su) − su − 1).
-/

open Real

namespace SurfacePotentialEquationOfAP

/-- At zero surface potential, the derivative of the constant-splitting expression Aold with respect to the reduced surface potential su is −sd·(1 − exp(−sv)). -/
theorem constant_splitting_form_slope_at_flat_band (sd sv : ℝ) (hsd : 0 < sd) (hsv : 0 < sv) :
    deriv (fun su ↦ exp (-su) + su - 1 + sd * (exp (-sv) * (exp su - 1) - su)) 0 = (-sd) * (1 - exp (-sv)) := by
  have hder : HasDerivAt (fun su ↦ exp (-su) + su - 1 + sd * (exp (-sv) * (exp su - 1) - su)) _ 0 :=
    (((hasDerivAt_id' _).fun_neg.exp.fun_add (hasDerivAt_id' _)).sub_const 1).fun_add (((((hasDerivAt_id' _).exp.sub_const 1).const_mul (exp (-sv))).fun_sub (hasDerivAt_id' _)).const_mul sd)
  rw [hder.deriv]
  simp
  ring

/-- For a positive surface potential, the modified expression Bnew exceeds the constant-splitting expression Aold by sd·(1 − exp(−sv))·su, a term linear in the reduced surface potential. -/
theorem modified_form_sub_constant_splitting_form (su sd sv Aold Bnew : ℝ) (hsu : 0 < su) (hsd : 0 < sd) (hsv : 0 < sv)
    (eAold : Aold = exp (-su) + su - 1 + sd * (exp (-sv) * (exp su - 1) - su))
    (eBnew : Bnew = exp (-su) + su - 1 + sd * exp (-sv) * (exp su - su - 1)) :
    Bnew - Aold = sd * (1 - exp (-sv)) * su := by
  subst eBnew eAold
  ring

/-- At zero surface potential, the derivative of the modified expression Bnew with respect to the reduced surface potential su is zero. -/
theorem modified_form_slope_zero_at_flat_band (sd sv : ℝ) (hsd : 0 < sd) (hsv : 0 < sv) :
    deriv (fun su ↦ exp (-su) + su - 1 + sd * exp (-sv) * (exp su - su - 1)) 0 = 0 := by
  have hder : HasDerivAt (fun su ↦ exp (-su) + su - 1 + sd * exp (-sv) * (exp su - su - 1)) _ 0 :=
    (((hasDerivAt_id' _).fun_neg.exp.fun_add (hasDerivAt_id' _)).sub_const 1).fun_add ((((hasDerivAt_id' _).exp.fun_sub (hasDerivAt_id' _)).sub_const 1).const_mul (sd * exp (-sv)))
  rw [hder.deriv]
  norm_num

end SurfacePotentialEquationOfAP
